import Mathlib

/-!
# Pairing of oxygen vacancies with lanthanum in HfO₂

In a lattice model of La-doped HfO₂, vacancies and impurities have fixed total densities v and x, and pairs have density pp. Each impurity has a shell of zz oxygen sites; shells do not overlap and hold at most one vacancy, bound with energy E_b. Here bb = E_b/(k_B T), and nq is the density of oxygen sites outside shells. For the kinetics, each outer site is assumed occupied with probability (v − pp)/nq, a bound vacancy is equally likely on each shell site, and a link's outward jump rate is exp(−bb) times its inward rate. For dilute defects, equilibrium obeys (v − pp)(x − pp) = k·pp, where k = (N_s/zz)·exp(−bb) and N_s is the density of all oxygen sites. With Ss = v + x + k and Ds = √(Ss² − 4vx), the larger root is Pp = (Ss + Ds)/2.
-/

open Real

namespace PairingOfOxygenVacanciesWithLanthanum

/-- The discriminant Ss² − 4vx of the mass-action quadratic for the pair density equals (v − x)² + 2k(v + x) + k². -/
theorem mass_action_discriminant_expansion (v x k Ss : ℝ) (hv : 0 < v) (hx : 0 < x) (hk : 0 < k) (eSs : Ss = v + x + k) :
    Ss ^ 2 - 4 * v * x = (v - x) ^ 2 + 2 * k * (v + x) + k ^ 2 := by
  subst eSs
  ring

/-- The capture term minus the escape term for one type of link leaving a shell, both per unit inward jump rate, equals [(v − pp)(x − pp) − ((nq − v + pp)/zz)·exp(−bb)·pp]/nq. -/
theorem capture_minus_escape_over_common_denominator (v x zz bb pp nq : ℝ) (hv : 0 < v) (hx : 0 < x) (hzz : 0 < zz) (hbb : 0 < bb)
    (hpp : 0 < pp) (hnq : 0 < nq) :
    (x - pp) * (v - pp) / nq - pp / zz * exp (-bb) * (1 - (v - pp) / nq) = ((v - pp) * (x - pp) - (nq - v + pp) / zz * exp (-bb) * pp) / nq := by
  field_simp
  ring

/-- Let P₋ = (Ss − Ds)/2 be the smaller root of the mass-action quadratic. For pp ≠ Pp, the derivative of the ratio (P₋ − pp)/(Pp − pp) with respect to the pair density pp is −Ds/(Pp − pp)². -/
theorem deriv_of_root_distance_ratio (v x k pp Ss Ds Pp : ℝ) (hv : 0 < v) (hx : 0 < x) (hk : 0 < k) (hpp : 0 < pp)
    (hne : (v + x + k + √((v + x + k) ^ 2 - 4 * v * x)) / 2 - pp ≠ 0)
    (hne1 : (Pp - pp) ^ 2 ≠ 0) (eSs : Ss = v + x + k) (eDs : Ds = √(Ss ^ 2 - 4 * v * x))
    (ePp : Pp = (Ss + Ds) / 2) :
    deriv (fun pp ↦ ((v + x + k - √((v + x + k) ^ 2 - 4 * v * x)) / 2 - pp) / ((v + x + k + √((v + x + k) ^ 2 - 4 * v * x)) / 2 - pp)) pp = (-Ds) / (Pp - pp) ^ 2 := by
  subst ePp eDs eSs
  have hder : HasDerivAt (fun pp ↦ ((v + x + k - √((v + x + k) ^ 2 - 4 * v * x)) / 2 - pp) / ((v + x + k + √((v + x + k) ^ 2 - 4 * v * x)) / 2 - pp)) _ pp :=
    ((hasDerivAt_id' _).const_sub ((v + x + k - √((v + x + k) ^ 2 - 4 * v * x)) / 2)).fun_div ((hasDerivAt_id' _).const_sub ((v + x + k + √((v + x + k) ^ 2 - 4 * v * x)) / 2)) hne
  rw [hder.deriv]
  ring

end PairingOfOxygenVacanciesWithLanthanum
